import Mathlib

/-!
# Double-layer force and barrier height between a sphere and a flat film in the two-term truncation

A sphere of radius R faces a flat film at gap h in an electrolyte of permittivity ε and Debye length 1/κ. Both surfaces are held at small fixed potentials of the same sign, with magnitudes p1 and p2. The premises are the linearised Poisson–Boltzmann equation, the Derjaguin limit (κR ≫ 1, h ≪ R) and no force besides that of the double layers. The reduced gap is x = κh, and y = exp(−x).

Expanded in y and truncated after y², the interaction energy is U = πεR[4·p1·p2·y − (p1² + p2²)·y²], which is taken as given here. The force is F = −κ·dU/dx, positive for repulsion. The truncated force vanishes at y* = 2·p1·p2/(p1² + p2²), the position of the electrostatic barrier. The first theorem expresses U in units of εR and F in units of εRκ; the second expresses U in units of πεR.
-/

open Real

namespace DoubleLayerForceAndBarrierHeight

/-- Minus the derivative of the truncated energy π[4·p1·p2·exp(−x) − (p1² + p2²)·exp(−2x)] with respect to the reduced gap x is the truncated force 2π[2·p1·p2·exp(−x) − (p1² + p2²)·exp(−2x)]. -/
theorem truncated_force_eq_neg_deriv_truncated_energy (x p1 p2 : ℝ) (hx : 0 < x) (hp1 : 0 < p1) (hp2 : 0 < p2) :
    -deriv (fun x ↦ π * (4 * p1 * p2 * exp (-x) - (p1 ^ 2 + p2 ^ 2) * exp ((-2) * x))) x = 2 * π * (2 * p1 * p2 * exp (-x) - (p1 ^ 2 + p2 ^ 2) * exp ((-2) * x)) := by
  have hder : HasDerivAt (fun x ↦ π * (4 * p1 * p2 * exp (-x) - (p1 ^ 2 + p2 ^ 2) * exp ((-2) * x))) _ x :=
    (((hasDerivAt_id' _).fun_neg.exp.const_mul (4 * p1 * p2)).fun_sub (((hasDerivAt_id' _).const_mul (-2)).exp.const_mul (p1 ^ 2 + p2 ^ 2))).const_mul π
  rw [hder.deriv]
  ring

/-- At y* = 2·p1·p2/(p1² + p2²), the truncated energy in units of πεR, 4·p1·p2·y − (p1² + p2²)·y², equals 4·p1²·p2²/(p1² + p2²). -/
theorem truncated_energy_at_barrier_position (p1 p2 : ℝ) (hp1 : 0 < p1) (hp2 : 0 < p2) :
    4 * p1 * p2 * (2 * p1 * p2 / (p1 ^ 2 + p2 ^ 2)) - (p1 ^ 2 + p2 ^ 2) * (2 * p1 * p2 / (p1 ^ 2 + p2 ^ 2)) ^ 2 = 4 * p1 ^ 2 * p2 ^ 2 / (p1 ^ 2 + p2 ^ 2) := by
  field_simp
  ring

end DoubleLayerForceAndBarrierHeight
